import Mathlib

/-!
# Hydrogen suppression of indium incorporation in InGaN growth

InGaN, a regular solution with interaction energy Ω, grows from an ideal gas carrying trace metals. All gallium deposits; indium equilibrates through In + NH₃ ⇌ InN + (3/2)H₂, with equilibrium constant K. The solid's indium fraction xq obeys the balance

xq/(1−xq) + s·xq·exp(−wq·xq·(2−xq)) = r,

where wq = Ω/(RT), r = P_In/P_Ga is the ratio of metal input pressures, and s = exp(wq)·p_H₂^(3/2)/(K·p_NH₃·P_Ga). In the dilute limit, xq/r = 1/(1+s). With p* the hydrogen pressure at which s equals 1, q = p_H₂/p*, so s = q^(3/2).

The feed has mole fractions hq of hydrogen, y of ammonia and g of gallium. A fixed fraction α of the ammonia cracks into N₂ and H₂, and uq = αy. At total pressure P,

s = A·(hq+3uq/2)^(3/2)·(1+uq)^(1/2)/y, with A = exp(wq)/(K·√P·g·(1−α)).
-/

open Real

namespace HydrogenSuppressionOfIndiumIncorporationIn

/-- For positive wq and xq, the factor xq·exp(−wq·xq·(2−xq)) that multiplies s in the indium balance has the derivative (1 − 2·wq·xq·(1−xq))·exp(−wq·xq·(2−xq)) with respect to the indium fraction xq. -/
theorem indium_balance_vapour_term_derivative (wq xq : ℝ) (hwq : 0 < wq) (hxq : 0 < xq) :
    deriv (fun xq ↦ xq * exp ((-wq) * xq * (2 - xq))) xq = (1 - 2 * wq * xq * (1 - xq)) * exp ((-wq) * xq * (2 - xq)) := by
  have hder : HasDerivAt (fun xq ↦ xq * exp ((-wq) * xq * (2 - xq))) _ xq :=
    (hasDerivAt_id' _).fun_mul (((hasDerivAt_id' _).const_mul (-wq)).fun_mul ((hasDerivAt_id' _).const_sub 2)).exp
  rw [hder.deriv]
  ring

/-- For s > 0, the dilute indium fraction relative to the supply ratio, 1/(1+s), equals the low-hydrogen form 1 − s plus the exact remainder s²/(1+s). -/
theorem dilute_fraction_low_hydrogen_form_with_remainder (s : ℝ) (hs : 0 < s) :
    1 / (1 + s) = 1 - s + s ^ 2 / (1 + s) := by
  field_simp
  ring

/-- For s > 0, the dilute indium fraction relative to the supply ratio, 1/(1+s), equals the high-hydrogen form 1/s − 1/s² plus the exact remainder 1/(s²(1+s)). -/
theorem dilute_fraction_high_hydrogen_form_with_remainder (s : ℝ) (hs : 0 < s) :
    1 / (1 + s) = 1 / s - 1 / s ^ 2 + 1 / (s ^ 2 * (1 + s)) := by
  field_simp
  ring

/-- For reduced hydrogen pressure q > 0, the local exponent of the dilute indium fraction, q times the derivative of ln(1/(1+q^(3/2))) with respect to q, equals −(3/2)·q^(3/2)/(1+q^(3/2)). -/
theorem dilute_fraction_local_exponent_in_hydrogen_pressure (q : ℝ) (hq : 0 < q) :
    q * deriv (fun q ↦ log (1 / (1 + (√q) ^ 3))) q = (-(3 / 2)) * (√q) ^ 3 / (1 + (√q) ^ 3) := by
  have hder : HasDerivAt (fun q ↦ log (1 / (1 + (√q) ^ 3))) _ q :=
    ((hasDerivAt_const _ 1).fun_div ((((hasDerivAt_id' _).sqrt (by positivity)).fun_pow 3).const_add 1) (by positivity)).log (by positivity)
  rw [hder.deriv]
  grind

/-- At a fixed feed hydrogen fraction hq > 0, the factor (hq+3uq/2)^(3/2)·(1+uq)^(1/2)/hq^(3/2), which is s divided by A·hq^(3/2)/y, has the derivative 9/(4hq) + 1/2 with respect to uq at uq = 0. -/
theorem suppression_factor_slope_at_zero_cracked_ammonia (hq : ℝ) (hhq : 0 < hq) :
    deriv (fun uq ↦ (√(hq + 3 * uq / 2)) ^ 3 * √(1 + uq) / (√hq) ^ 3) 0 = 9 / (4 * hq) + 1 / 2 := by
  have hder : HasDerivAt (fun uq ↦ (√(hq + 3 * uq / 2)) ^ 3 * √(1 + uq) / (√hq) ^ 3) _ 0 :=
    (((((((hasDerivAt_id' _).const_mul 3).div_const 2).const_add hq).sqrt (by positivity)).fun_pow 3).fun_mul (((hasDerivAt_id' _).const_add 1).sqrt (by positivity))).div_const ((√hq) ^ 3)
  rw [hder.deriv]
  grind

/-- At a fixed amount uq > 0 of cracked ammonia per mole of feed, the factor (hq+3uq/2)^(3/2)/(3uq/2)^(3/2), which is s relative to its value without feed hydrogen, has the derivative 1/uq with respect to hq at hq = 0. -/
theorem suppression_factor_slope_at_zero_feed_hydrogen (uq : ℝ) (huq : 0 < uq) :
    deriv (fun hq ↦ (√(hq + 3 * uq / 2)) ^ 3 / (√(3 * uq / 2)) ^ 3) 0 = 1 / uq := by
  have hder : HasDerivAt (fun hq ↦ (√(hq + 3 * uq / 2)) ^ 3 / (√(3 * uq / 2)) ^ 3) _ 0 :=
    ((((hasDerivAt_id' _).add_const (3 * uq / 2)).sqrt (by positivity)).fun_pow 3).div_const ((√(3 * uq / 2)) ^ 3)
  rw [hder.deriv]
  grind

end HydrogenSuppressionOfIndiumIncorporationIn
